import Mathlib

/-!
# Thermionic emission from graphene without lateral momentum conservation: density of states and temperature prefactor

Graphene's upper band is a cone E = ħvq with two spins and two valleys; energies are measured from the Dirac point. Electrons above a threshold E_B escape at the rate 1/τ, whatever their wave vector. E_B, the Fermi level E_F, v and τ are temperature independent. For a barrier Φ = E_B − E_F ≫ kT, the Boltzmann approximation gives the current density J_B = C·kT(E_B + kT)·exp(−Φ/kT), with C = 2e/(πτħ²v²). With β = 1/kT, this reads ln[J_B/(C(kT)²)] = ln(1 + βE_B) − βΦ. The theorems take these expressions as given and compute derivatives.

The symbols, all positive, are: En, the electron energy E; hv, the product ħv of the reduced Planck constant and the Fermi velocity; Eb, the threshold E_B; th, the thermal energy kT; bt, the inverse thermal energy β; Ph, the barrier Φ.
-/

open Real

namespace ThermionicEmissionFromGrapheneWithoutLateral

/-- The number of states per area between the Dirac point and the energy E, 4π(E/ħv)²/(2π)², has the derivative 2E/(π(ħv)²) with respect to E. This is the density of states. -/
theorem density_of_states_linear_in_energy (En hv : ℝ) (hEn : 0 < En) (hhv : 0 < hv) :
    deriv (fun En ↦ 4 * π * (En / hv) ^ 2 / (2 * π) ^ 2) En = 2 * En / (π * hv ^ 2) := by
  have hder : HasDerivAt (fun En ↦ 4 * π * (En / hv) ^ 2 / (2 * π) ^ 2) _ En :=
    ((((hasDerivAt_id' _).div_const hv).fun_pow 2).const_mul (4 * π)).div_const ((2 * π) ^ 2)
  rw [hder.deriv]
  grind

/-- The local temperature exponent of the prefactor kT(E_B + kT), that is, kT times the derivative of its logarithm with respect to kT, equals 1 + 1/(1 + E_B/kT). -/
theorem local_temperature_exponent_of_prefactor (Eb th : ℝ) (hEb : 0 < Eb) (hth : 0 < th) :
    th * deriv (fun th ↦ log (th * (Eb + th))) th = 1 + 1 / (1 + Eb / th) := by
  have hder : HasDerivAt (fun th ↦ log (th * (Eb + th))) _ th :=
    ((hasDerivAt_id' _).fun_mul ((hasDerivAt_id' _).const_add Eb)).log (by positivity)
  rw [hder.deriv]
  field_simp
  ring

/-- The tangent at a given β to the curve ln(1 + βE_B) − βΦ, which is ln[J_B/(C(kT)²)] plotted against β, meets the axis β = 0 at the height ln(1 + βE_B) − βE_B/(1 + βE_B). -/
theorem tangent_intercept_of_t_squared_plot (Eb bt Ph : ℝ) (hEb : 0 < Eb) (hbt : 0 < bt) (hPh : 0 < Ph) :
    log (1 + bt * Eb) - bt * Ph - bt * deriv (fun bt ↦ log (1 + bt * Eb) - bt * Ph) bt = log (1 + bt * Eb) - bt * Eb / (1 + bt * Eb) := by
  have hder : HasDerivAt (fun bt ↦ log (1 + bt * Eb) - bt * Ph) _ bt :=
    ((((hasDerivAt_id' _).mul_const Eb).const_add 1).log (by positivity)).fun_sub ((hasDerivAt_id' _).mul_const Ph)
  rw [hder.deriv]
  ring

end ThermionicEmissionFromGrapheneWithoutLateral
